import Mathlib

/-!
# Exponential strain relaxation of an epitaxial layer with a fixed population of threading arms

A compressed epitaxial layer of constant thickness hs, misfit ems and biaxial modulus Ys relaxes as a fixed number Ns of threading arms per unit interface area glide, laying down misfit segments. Isotropic elasticity, mean-field stress, linear drag and constant temperature are assumed.

bs is the Burgers vector's length; cl is the cosine of its angle to the in-plane direction perpendicular to a segment. Eds is the constant energy per segment length, and rho the segment length per unit area, both directions included. The plastic strain is ep = rho·bs·cl/2.

The force on an arm vanishes at the elastic strain magnitude ecs = Eds/(Ys·bs·hs·cl), and av = ems−ecs is the initial excess strain. An arm's velocity is Ms·(av−ep), with mobility Ms. t is the annealing time, tau0 = 2/(Ns·Ms·bs·cl) the time constant, and sol = av·(1−exp(−t/tau0)) the plastic strain at time t.
-/

open Real

namespace ExponentialStrainRelaxationOfAnEpitaxial

/-- At every positive time, the plastic strain sol = av·(1 − exp(−t/tau0)), with tau0 = 2/(Ns·Ms·bs·cl), satisfies the rate equation d(sol)/dt = ½·Ns·Ms·bs·cl·(av − sol). -/
theorem exponential_relaxation_satisfies_rate_equation (t Ns Ms bs cl av tau0 sol : ℝ) (ht : 0 < t) (hNs : 0 < Ns) (hMs : 0 < Ms) (hbs : 0 < bs)
    (hcl : 0 < cl) (hav : 0 < av) (etau0 : tau0 = 2 / (Ns * Ms * bs * cl))
    (esol : sol = av * (1 - exp ((-t) / tau0))) :
    deriv (fun t ↦ av * (1 - exp ((-t) / (2 / (Ns * Ms * bs * cl))))) t = Ns * bs * cl * Ms * (av - sol) / 2 := by
  subst esol etau0
  have hder : HasDerivAt (fun t ↦ av * (1 - exp ((-t) / (2 / (Ns * Ms * bs * cl))))) _ t :=
    (((hasDerivAt_id' _).fun_neg.div_const (2 / (Ns * Ms * bs * cl))).exp.const_sub 1).const_mul av
  rw [hder.deriv]
  field_simp
  ring

/-- The plastic strain given by the exponential relaxation law is zero at t = 0. -/
theorem plastic_strain_initially_zero (Ns Ms bs cl av : ℝ) (hNs : 0 < Ns) (hMs : 0 < Ms) (hbs : 0 < bs) (hcl : 0 < cl)
    (hav : 0 < av) :
    av * (1 - exp ((-0) / (2 / (Ns * Ms * bs * cl)))) = 0 := by
  norm_num

/-- The time derivative of the exponential relaxation law at t = 0 is av/tau0, the initial excess strain divided by the time constant. -/
theorem initial_strain_rate_eq_excess_strain_div_time_constant (Ns Ms bs cl av tau0 : ℝ) (hNs : 0 < Ns) (hMs : 0 < Ms) (hbs : 0 < bs) (hcl : 0 < cl)
    (hav : 0 < av) (etau0 : tau0 = 2 / (Ns * Ms * bs * cl)) :
    deriv (fun t ↦ av * (1 - exp ((-t) / (2 / (Ns * Ms * bs * cl))))) 0 = av / tau0 := by
  subst etau0
  have hder : HasDerivAt (fun t ↦ av * (1 - exp ((-t) / (2 / (Ns * Ms * bs * cl))))) _ 0 :=
    (((hasDerivAt_id' _).fun_neg.div_const (2 / (Ns * Ms * bs * cl))).exp.const_sub 1).const_mul av
  rw [hder.deriv]
  simp
  ring

/-- The elastic plus line energy per unit area, in units of Ys·hs, is (ems − ep)² + 2·ecs·ep. It equals the square of the remaining excess strain ems − ecs − ep plus ems² − (ems − ecs)², a term independent of the plastic strain. -/
theorem energy_as_square_of_remaining_excess_strain_plus_constant (ems ecs ep : ℝ) (hems : 0 < ems) (hecs : 0 < ecs) (hep : 0 < ep) :
    (ems - ep) ^ 2 + 2 * ecs * ep = (ems - ecs - ep) ^ 2 + ems ^ 2 - (ems - ecs) ^ 2 := by
  ring

/-- Minus the derivative with respect to rho of the elastic plus line energy per unit area, Ys·hs·(ems − rho·bs·cl/2)² + rho·Eds, equals the force on an arm: Ys·bs·hs·cl times the remaining excess strain ems − Eds/(Ys·bs·hs·cl) − rho·bs·cl/2. -/
theorem neg_energy_derivative_eq_force_on_arm (bs cl Ys hs ems Eds rho : ℝ) (hbs : 0 < bs) (hcl : 0 < cl) (hYs : 0 < Ys) (hhs : 0 < hs)
    (hems : 0 < ems) (hEds : 0 < Eds) (hrho : 0 < rho) :
    -deriv (fun rho ↦ Ys * hs * (ems - rho * bs * cl / 2) ^ 2 + rho * Eds) rho = Ys * bs * hs * cl * (ems - Eds / (Ys * bs * hs * cl) - rho * bs * cl / 2) := by
  have hder : HasDerivAt (fun rho ↦ Ys * hs * (ems - rho * bs * cl / 2) ^ 2 + rho * Eds) _ rho :=
    (((((((hasDerivAt_id' _).mul_const bs).mul_const cl).div_const 2).const_sub ems).fun_pow 2).const_mul (Ys * hs)).fun_add ((hasDerivAt_id' _).mul_const Eds)
  rw [hder.deriv]
  field_simp
  ring

end ExponentialStrainRelaxationOfAnEpitaxial
